import Mathlib

/-!
# A charged Brownian particle in electric and magnetic fields: Maxwellian and transverse flux

Independent classical particles (mass `mass`, charge qq, number density n0, velocity components vx, vy, vz) feel a random force and friction with relaxation time tau in a bath of thermal energy kT. In their Fokker–Planck equation, Kv = kT/(mass·tau) is the velocity-space diffusion coefficient, and Mw = exp(−mass·(vx² + vy² + vz²)/(2kT)) is the unnormalised Maxwellian.

A static uniform magnetic field B points along +z; om = qq·B/mass is the cyclotron frequency, and th = om·tau. Here qq and om are taken positive. D0 = kT·tau/mass is the zero-field diffusion coefficient. Ex, Ey are electric field components, and nx = ∂n0/∂x, ny = ∂n0/∂y. The driving terms are gvx = −nx + qq·n0·Ex/kT and gvy = −ny + qq·n0·Ey/kT. To first order in these, the particle flux components across B are taken as jx = D0·(gvx + th·gvy)/(1 + th²) and jy = D0·(gvy − th·gvx)/(1 + th²).
-/

open Real

namespace AChargedBrownianParticleInElectric

/-- With Kv = kT/(mass·tau), the Maxwellian satisfies Kv·∂Mw/∂vx = −vx·Mw/tau: along vx, its diffusion flux in velocity space cancels its friction flux. -/
theorem maxwellian_velocity_diffusion_balances_friction (tau mass kT vx vy vz Kv Mw : ℝ) (htau : 0 < tau) (hmass : 0 < mass) (hkT : 0 < kT)
    (eKv : Kv = kT / (mass * tau))
    (eMw : Mw = exp ((-mass) * (vx ^ 2 + vy ^ 2 + vz ^ 2) / (2 * kT))) :
    Kv * deriv (fun vx ↦ exp ((-mass) * (vx ^ 2 + vy ^ 2 + vz ^ 2) / (2 * kT))) vx = (-vx) * Mw / tau := by
  subst eMw eKv
  have hder : HasDerivAt (fun vx ↦ exp ((-mass) * (vx ^ 2 + vy ^ 2 + vz ^ 2) / (2 * kT))) _ vx :=
    ((((((hasDerivAt_id' _).fun_pow 2).add_const (vy ^ 2)).add_const (vz ^ 2)).const_mul (-mass)).div_const (2 * kT)).exp
  rw [hder.deriv]
  field_simp
  ring

/-- The given flux components jx and jy satisfy the x component of the flux balance in the magnetic field, jx − th·jy = D0·gvx. -/
theorem transverse_flux_satisfies_x_balance (tau mass kT qq om n0 Ex Ey nx ny D0 gvx gvy th jx jy : ℝ) (htau : 0 < tau)
    (hmass : 0 < mass) (hkT : 0 < kT) (hqq : 0 < qq) (hom : 0 < om) (hn0 : 0 < n0)
    (eD0 : D0 = kT * tau / mass) (egvx : gvx = (-nx) + qq * n0 * Ex / kT)
    (egvy : gvy = (-ny) + qq * n0 * Ey / kT) (eth : th = om * tau)
    (ejx : jx = D0 * (gvx + th * gvy) / (1 + th ^ 2))
    (ejy : jy = D0 * (gvy - th * gvx) / (1 + th ^ 2)) :
    jx - th * jy = D0 * gvx := by
  subst ejy ejx eth egvy egvx eD0
  field_simp
  ring

/-- The given flux components jx and jy satisfy the y component of the flux balance in the magnetic field, jy + th·jx = D0·gvy. -/
theorem transverse_flux_satisfies_y_balance (tau mass kT qq om n0 Ex Ey nx ny D0 gvy gvx th jx jy : ℝ) (htau : 0 < tau)
    (hmass : 0 < mass) (hkT : 0 < kT) (hqq : 0 < qq) (hom : 0 < om) (hn0 : 0 < n0)
    (eD0 : D0 = kT * tau / mass) (egvy : gvy = (-ny) + qq * n0 * Ey / kT)
    (egvx : gvx = (-nx) + qq * n0 * Ex / kT) (eth : th = om * tau)
    (ejx : jx = D0 * (gvx + th * gvy) / (1 + th ^ 2))
    (ejy : jy = D0 * (gvy - th * gvx) / (1 + th ^ 2)) :
    jy + th * jx = D0 * gvy := by
  subst ejy ejx eth egvx egvy eD0
  field_simp
  ring

end AChargedBrownianParticleInElectric
